import Mathlib

/-!
# Fermi occupations in a biased two-electrode junction

An atomic-scale conductor joins two metal electrodes, whose electrons follow the Fermi–Dirac distribution. For a single electrode, y is the electron energy measured from the electrochemical potential, t is the thermal energy k_B·T, and the occupation is 1/(exp(y/t) + 1).

For the junction under bias, both electrodes have the same temperature T, and a voltage V shifts their electrochemical potentials symmetrically to μ + eV/2 (left) and μ − eV/2 (right), where μ is the equilibrium value and e > 0 the elementary charge. Here x = (E − μ)/(k_B·T) is the reduced energy of an electron of energy E, and u = eV/(k_B·T) is the reduced bias. The left and right occupations are then 1/(exp(x − u/2) + 1) and 1/(exp(x + u/2) + 1).
-/

open Real

namespace FermiOccupationsInABiasedTwo

/-- For an energy y above the electrochemical potential, the derivative of the Fermi occupation with respect to the thermal energy t equals −y/t times its derivative with respect to y. -/
theorem fermi_thermal_deriv_eq_neg_ratio_mul_energy_deriv (y t : ℝ) (hy : 0 < y) (ht : 0 < t) :
    deriv (fun t ↦ 1 / (exp (y / t) + 1)) t = (-(y / t)) * deriv (fun y ↦ 1 / (exp (y / t) + 1)) y := by
  have hder1 : HasDerivAt (fun t ↦ 1 / (exp (y / t) + 1)) _ t :=
    (hasDerivAt_const _ 1).fun_div (((hasDerivAt_const _ y).fun_div (hasDerivAt_id' _) (by positivity)).exp.add_const 1) (by positivity)
  have hder2 : HasDerivAt (fun y ↦ 1 / (exp (y / t) + 1)) _ y :=
    (hasDerivAt_const _ 1).fun_div (((hasDerivAt_id' _).div_const t).exp.add_const 1) (by positivity)
  rw [hder1.deriv, hder2.deriv]
  ring

/-- At positive bias, the difference between the left and right occupations is the same at reduced energies x and −x, that is, equally far above and below μ. -/
theorem occupation_difference_even_in_energy (x u : ℝ) (hu : 0 < u) :
    1 / (exp ((-x) - u / 2) + 1) - 1 / (exp ((-x) + u / 2) + 1) = 1 / (exp (x - u / 2) + 1) - 1 / (exp (x + u / 2) + 1) := by
  simp only [Real.exp_add, Real.exp_sub, Real.exp_neg]
  field_simp
  ring

end FermiOccupationsInABiasedTwo
